import Mathlib

/-!
# Disturbance gain in run-to-run control of etch depth

In run t of an etch process, the depth deviates from its target by y_t = g·u_t + d_t, where u_t is the change in etch time, g the static gain and d_t the disturbance in depth. After each run the etch time is corrected by the integrating law u_{t+1} = u_t − k·y_t/g. The symbol k is the fraction of the measured error that is removed.

For a disturbance of frequency w, in radians per run, the ratio of the amplitude of y to that of d is |S(w)|. The premise is its square for 0 < k < 2:

|S(w)|² = 2(1 − cos w) / (1 + (1 − k)² − 2(1 − k) cos w).

The theorems evaluate this expression at two values of cos w.
-/

open Real

namespace DisturbanceGainInRunToRun

/-- At the frequency where cos w = 1 − k/2, the squared gain |S(w)|² equals 1. -/
theorem sq_gain_eq_one_at_cos_eq_one_sub_half_k (k : ℝ) (hk : 0 < k) (hne : 1 + (1 - k) ^ 2 - 2 * (1 - k) * (1 - k / 2) ≠ 0) :
    2 * (1 - (1 - k / 2)) / (1 + (1 - k) ^ 2 - 2 * (1 - k) * (1 - k / 2)) = 1 := by
  grind

/-- At w = π, where cos w = −1, the squared gain |S(w)|² equals (2/(2 − k))². -/
theorem sq_gain_at_frequency_pi (k : ℝ) (hk : 0 < k) (hne : 1 + (1 - k) ^ 2 + 2 * (1 - k) ≠ 0) (hne1 : 2 - k ≠ 0) :
    4 / (1 + (1 - k) ^ 2 + 2 * (1 - k)) = (2 / (2 - k)) ^ 2 := by
  grind

end DisturbanceGainInRunToRun
